import Mathlib

/-!
# Morel–Anderson pseudopotential: errors of the two-term forms and sensitivity to the parameters

An isotropic metal has a constant density of states N per spin and a constant Coulomb repulsion V > 0; u = μ = NV, and ħ = k_B = 1. The band enters as a frequency cutoff Ef = E_F, its half-width. At temperatures far below a cutoff w = ω_c < E_F, above which the phonon kernel vanishes and the mass renormalisation is 1, the frequency sum of the linearised Eliashberg equation may be stopped at ω_c if μ is replaced by the pseudopotential

μ* = μ/(1 + μL), L = ln(E_F/ω_c).

The theorems take this formula as their premise. Lg is L, treated as a positive number, and mL is μ* written in terms of u and Lg; ms is μ* written in terms of u, Ef and w. The weak regime is μL ≪ 1, the saturated regime μL ≫ 1.
-/

open Real

namespace MorelAndersonPseudopotentialErrorsOfThe

/-- The weak-regime form μ − μ²L has the relative error −(μL)² with respect to μ* = μ/(1 + μL). -/
theorem weak_regime_two_term_relative_error (u Lg mL : ℝ) (hu : 0 < u) (hLg : 0 < Lg) (emL : mL = u / (1 + u * Lg)) :
    (u - u ^ 2 * Lg) / mL - 1 = -(u * Lg) ^ 2 := by
  subst emL
  field_simp
  ring

/-- The saturated-regime form 1/L − 1/(μL²) has the relative error −1/(μL)² with respect to μ* = μ/(1 + μL). -/
theorem saturated_regime_two_term_relative_error (u Lg mL : ℝ) (hu : 0 < u) (hLg : 0 < Lg) (emL : mL = u / (1 + u * Lg)) :
    (1 / Lg - 1 / (u * Lg ^ 2)) / mL - 1 = (-1) / (u * Lg) ^ 2 := by
  subst emL
  field_simp
  ring

/-- At fixed E_F and ω_c, the logarithmic derivative of the pseudopotential with respect to the bare repulsion is (μ/μ*) ∂μ*/∂μ = 1/(1 + μ ln(E_F/ω_c)). -/
theorem pseudopotential_log_derivative_wrt_bare_repulsion (u Ef w ms : ℝ) (hu : 0 < u) (hEf : 0 < Ef) (hw : 0 < w) (hne : 1 + u * log (Ef / w) ≠ 0)
    (hne1 : ms ≠ 0) (ems : ms = u / (1 + u * log (Ef / w))) :
    u * deriv (fun u ↦ u / (1 + u * log (Ef / w))) u / ms = 1 / (1 + u * log (Ef / w)) := by
  subst ems
  have hder : HasDerivAt (fun u ↦ u / (1 + u * log (Ef / w))) _ u :=
    (hasDerivAt_id' _).fun_div (((hasDerivAt_id' _).mul_const (log (Ef / w))).const_add 1) hne
  rw [hder.deriv]
  field_simp
  ring

/-- At fixed μ and E_F, the logarithmic derivative of the pseudopotential with respect to the cutoff ω_c equals the pseudopotential itself: (ω_c/μ*) ∂μ*/∂ω_c = μ*. -/
theorem pseudopotential_log_derivative_wrt_cutoff (u Ef w ms : ℝ) (hu : 0 < u) (hEf : 0 < Ef) (hw : 0 < w) (hne : 1 + u * log (Ef / w) ≠ 0)
    (hne1 : ms ≠ 0) (ems : ms = u / (1 + u * log (Ef / w))) :
    w * deriv (fun w ↦ u / (1 + u * log (Ef / w))) w / ms = ms := by
  subst ems
  have hder : HasDerivAt (fun w ↦ u / (1 + u * log (Ef / w))) _ w :=
    (hasDerivAt_const _ u).fun_div (((((hasDerivAt_const _ Ef).fun_div (hasDerivAt_id' _) (by positivity)).log (by positivity)).const_mul u).const_add 1) hne
  rw [hder.deriv]
  field_simp
  ring

/-- At fixed μ and ω_c, the logarithmic derivative of the pseudopotential with respect to the band half-width is (E_F/μ*) ∂μ*/∂E_F = −μ*. -/
theorem pseudopotential_log_derivative_wrt_band_half_width (u Ef w ms : ℝ) (hu : 0 < u) (hEf : 0 < Ef) (hw : 0 < w) (hne : 1 + u * log (Ef / w) ≠ 0)
    (hne1 : ms ≠ 0) (ems : ms = u / (1 + u * log (Ef / w))) :
    Ef * deriv (fun Ef ↦ u / (1 + u * log (Ef / w))) Ef / ms = -ms := by
  subst ems
  have hder : HasDerivAt (fun Ef ↦ u / (1 + u * log (Ef / w))) _ Ef :=
    (hasDerivAt_const _ u).fun_div (((((hasDerivAt_id' _).div_const w).log (by positivity)).const_mul u).const_add 1) hne
  rw [hder.deriv]
  field_simp
  ring

end MorelAndersonPseudopotentialErrorsOfThe
